import Mathlib

/-!
# Fluorine atom recombination catalysed by oxygen in an exhaust line

Fluorine atoms in a cooled exhaust line bind reversibly to oxygen, F + O₂ ⇌ FO₂, and are lost through F + FO₂ → F₂ + O₂. The exchange stays at equilibrium with K = [FO₂]/([F][O₂]), the second reaction is the sole loss of the carriers F and FO₂, and the gas moves as a plug at constant temperature, pressure and free [O₂].

u is K[O₂], and kk is the rate constant of the slow reaction. nn is the total carrier concentration [F] + [FO₂], in the decay law its value at the inlet. tau is the time since the inlet. In the decay law, v is the loss coefficient 2·kk·u/(1 + u)². In the last theorem, v is instead the relative excess of the true K over an estimate of it, with [O₂] set to the reciprocal of that estimate.
-/

open Real

namespace FluorineAtomRecombinationCatalysedByOxygen

/-- At exchange equilibrium, the carrier loss rate 2·kk·[F][FO₂] equals kk·nn²/2 times 1 − ((1 − u)/(1 + u))². -/
theorem carrier_loss_rate_eq_peak_rate_mul_one_sub_sq (u nn kk : ℝ) (hu : 0 < u) (hnn : 0 < nn) (hkk : 0 < kk) :
    2 * kk * (nn / (1 + u)) * (u * nn / (1 + u)) = kk * nn ^ 2 / 2 * (1 - ((1 - u) / (1 + u)) ^ 2) := by
  field_simp
  ring

/-- The carrier concentration nn/(1 + v·nn·tau) has a derivative with respect to tau equal to −v times its own square. -/
theorem carrier_concentration_satisfies_second_order_decay (v nn tau : ℝ) (hv : 0 < v) (hnn : 0 < nn) (htau : 0 < tau) :
    deriv (fun tau ↦ nn / (1 + v * nn * tau)) tau = (-v) * (nn / (1 + v * nn * tau)) ^ 2 := by
  have hder : HasDerivAt (fun tau ↦ nn / (1 + v * nn * tau)) _ tau :=
    (hasDerivAt_const _ nn).fun_div (((hasDerivAt_id' _).const_mul (v * nn)).const_add 1) (by positivity)
  rw [hder.deriv]
  field_simp
  ring

/-- When the true K is 1 + v times the estimate used to set the oxygen, the carrier loss rate at a given carrier concentration falls short of its peak by the fraction (v/(2 + v))². -/
theorem lost_fraction_of_peak_rate_eq_sq (v : ℝ) (hv : 0 < v) :
    1 - 4 * (1 + v) / (2 + v) ^ 2 = (v / (2 + v)) ^ 2 := by
  field_simp
  ring

end FluorineAtomRecombinationCatalysedByOxygen
